import Mathlib

/-!
# Growth and nucleation in an amorphous metal–silicon layer

An amorphous layer grows at constant temperature between a metal film and crystalline silicon. Metal atoms diffuse through its rigid silicon network, and new network is added at the moving interface with the silicon. The atomic fraction of silicon in the layer is ca at the metal and cb at the silicon crystal. At time t the thickness is x = √(Ks·t), with growth constant Ks, and y is the distance behind the moving interface. A crystalline compound nucleates in material that has stayed for a time taus within a fixed length l of this interface. This sets a thickness scale Ks·taus/(2l) for the end of amorphous growth. Across different temperatures Tt, Ks is proportional to exp(−q1/(kb·Tt)) and taus to exp(q2/(kb·Tt)), with activation energies q1 and q2 and the Boltzmann constant kb.
-/

open Real

namespace GrowthAndNucleationInAnAmorphous

/-- The difference in metal atoms per silicon atom between the two interfaces, divided by the value at the silicon side, equals (cb − ca)/(ca·(1 − cb)). -/
theorem relative_metal_content_difference_from_silicon_fractions (ca cb : ℝ) (hca : 0 < ca) (hcb : 0 < cb) (hne : (1 - cb) / cb ≠ 0)
    (hne1 : ca * (1 - cb) ≠ 0) :
    ((1 - ca) / ca - (1 - cb) / cb) / ((1 - cb) / cb) = (cb - ca) / (ca * (1 - cb)) := by
  field_simp
  ring

/-- A layer of thickness x = √(Ks·t) grows at the speed dx/dt = Ks/(2x). -/
theorem growth_speed_of_parabolic_layer (t Ks : ℝ) (ht : 0 < t) (hKs : 0 < Ks) :
    deriv (fun t ↦ √(Ks * t)) t = Ks / (2 * √(Ks * t)) := by
  have hder : HasDerivAt (fun t ↦ √(Ks * t)) _ t :=
    ((hasDerivAt_id' _).const_mul Ks).sqrt (by positivity)
  rw [hder.deriv]
  ring

/-- With x = √(Ks·t), the nucleation progress φ = (2xy − y²)/(Ks·taus) satisfies the transport equation ∂φ/∂t + (dx/dt)·∂φ/∂y = 1/taus, where dx/dt = Ks/(2x). -/
theorem nucleation_progress_satisfies_transport_equation (y t Ks taus : ℝ) (hy : 0 < y) (ht : 0 < t) (hKs : 0 < Ks) (htaus : 0 < taus) :
    deriv (fun t ↦ (2 * √(Ks * t) * y - y ^ 2) / (Ks * taus)) t + Ks / (2 * √(Ks * t)) * deriv (fun y ↦ (2 * √(Ks * t) * y - y ^ 2) / (Ks * taus)) y = 1 / taus := by
  have hder1 : HasDerivAt (fun t ↦ (2 * √(Ks * t) * y - y ^ 2) / (Ks * taus)) _ t :=
    ((((((hasDerivAt_id' _).const_mul Ks).sqrt (by positivity)).const_mul 2).mul_const y).sub_const (y ^ 2)).div_const (Ks * taus)
  have hder2 : HasDerivAt (fun y ↦ (2 * √(Ks * t) * y - y ^ 2) / (Ks * taus)) _ y :=
    (((hasDerivAt_id' _).const_mul (2 * √(Ks * t))).fun_sub ((hasDerivAt_id' _).fun_pow 2)).div_const (Ks * taus)
  rw [hder1.deriv, hder2.deriv]
  field_simp
  ring

/-- The logarithm of exp(−q1/(kb·Tt))·exp(q2/(kb·Tt)), the temperature factor of the thickness scale Ks·taus/(2l), has the derivative −(q2 − q1)/(kb·Tt²) with respect to Tt. -/
theorem temperature_derivative_of_log_thickness_factor (Tt q1 q2 kb : ℝ) (hTt : 0 < Tt) (hq1 : 0 < q1) (hq2 : 0 < q2) (hkb : 0 < kb) :
    deriv (fun Tt ↦ log (exp ((-q1) / (kb * Tt)) * exp (q2 / (kb * Tt)))) Tt = (-(q2 - q1)) / (kb * Tt ^ 2) := by
  have hder : HasDerivAt (fun Tt ↦ log (exp ((-q1) / (kb * Tt)) * exp (q2 / (kb * Tt)))) _ Tt :=
    (((hasDerivAt_const _ (-q1)).fun_div ((hasDerivAt_id' _).const_mul kb) (by positivity)).exp.fun_mul ((hasDerivAt_const _ q2).fun_div ((hasDerivAt_id' _).const_mul kb) (by positivity)).exp).log (by positivity)
  rw [hder.deriv]
  field_simp
  ring

end GrowthAndNucleationInAnAmorphous
